import Mathlib

/-!
# Colour contrast of a Bayer mosaic under optical cross-talk

An unbounded Bayer mosaic (red R, greens Gr and Gb, blue B) receives a flat field. The response is linear, no light is lost, and a photon changes pixel at most once. The symbol c is the fraction of a pixel's light that leaks to each of its four nearest neighbours. It is proportional to the transmission of the walls between pixels; the model takes 0 < c < 1/8.

The theorems are algebraic steps that take the following factors as given. Cross-talk preserves the mean count, multiplies the red–blue difference R − B by the stripe eigenvalue 1 − 4c, and multiplies the magenta–green difference (R + B)/2 − (Gr + Gb)/2 by the checkerboard eigenvalue 1 − 8c. Doubling the wall transmission replaces c by 2c. An added fraction d leaking to each diagonal neighbour makes the stripe eigenvalue 1 − 4c − 8d and leaves the checkerboard eigenvalue unchanged.
-/

open Real

namespace ColourContrastOfABayerMosaic

/-- For c > 0 and 1 − 4c ≠ 0, doubling the leak takes the red–blue factor from 1 − 4c to 1 − 8c, a relative change of −4c/(1 − 4c). -/
theorem red_blue_relative_change_for_doubled_leak (c : ℝ) (hc : 0 < c) (hne : 1 - 4 * c ≠ 0) :
    (1 - 8 * c) / (1 - 4 * c) - 1 = (-4) * c / (1 - 4 * c) := by
  grind

/-- For c > 0 and 1 − 8c ≠ 0, doubling the leak takes the magenta–green factor from 1 − 8c to 1 − 16c, a relative change of −8c/(1 − 8c). -/
theorem magenta_green_relative_change_for_doubled_leak (c : ℝ) (hc : 0 < c) (hne : 1 - 8 * c ≠ 0) :
    (1 - 16 * c) / (1 - 8 * c) - 1 = (-8) * c / (1 - 8 * c) := by
  grind

/-- For c > 0 and a diagonal leak d = c/2, the stripe eigenvalue 1 − 4c − 8d equals the checkerboard eigenvalue 1 − 8c. -/
theorem stripe_eq_checkerboard_eigenvalue_at_half_diagonal_leak (c : ℝ) (hc : 0 < c) :
    1 - 4 * c - 8 * (c / 2) = 1 - 8 * c := by
  ring

end ColourContrastOfABayerMosaic
